import Mathlib

/-!
# Surface Cu⁺ concentration in two-step copper plating and dissolution

Copper is deposited and dissolved in two one-electron steps, Cu²⁺ + e⁻ ⇌ Cu⁺ (step 1) and Cu⁺ + e⁻ ⇌ Cu (step 2), with exchange current densities p and q. The surface concentration of Cu²⁺ is held at its bulk value. The overpotential η, positive for dissolution, enters as f = Fη/(RT).

Three symbols denote the steady surface concentration of Cu⁺ divided by its equilibrium value c_eq:
- xs: equal symmetry factors, no loss of Cu⁺ to the solution;
- xg: symmetry factors s1 and s2 for steps 1 and 2, no loss;
- xl: common symmetry factor s, and an outward Cu⁺ flux k·c_eq·(xl − 1) into a solution that itself contains c_eq, with lam = F·k·c_eq.

A symmetry factor is the fraction of f in the cathodic exponent. Current densities are positive in the anodic direction.
-/

open Real

namespace SurfaceCuConcentrationInTwoStep

/-- The derivative of the steady Cu⁺ ratio with respect to f, for equal symmetry factors and no loss, is (q² − p²)·eᶠ/(q + p·eᶠ)². -/
theorem deriv_surface_ratio (p q f : ℝ) (hp : 0 < p) (hq : 0 < q) :
    deriv (fun f ↦ (p + q * exp f) / (q + p * exp f)) f = (q ^ 2 - p ^ 2) * exp f / (q + p * exp f) ^ 2 := by
  have hder : HasDerivAt (fun f ↦ (p + q * exp f) / (q + p * exp f)) _ f :=
    (((hasDerivAt_id' _).exp.const_mul q).const_add p).fun_div (((hasDerivAt_id' _).exp.const_mul p).const_add q) (by positivity)
  rw [hder.deriv]
  ring

/-- The steady Cu⁺ ratio xs differs from p/q, its limit in strong deposition, by (q² − p²)·eᶠ/(q·(q + p·eᶠ)). -/
theorem surface_ratio_sub_deposition_limit (p q f xs : ℝ) (hp : 0 < p) (hq : 0 < q) (exs : xs = (p + q * exp f) / (q + p * exp f)) :
    xs - p / q = (q ^ 2 - p ^ 2) * exp f / (q * (q + p * exp f)) := by
  subst exs
  field_simp
  ring

/-- The value q/p, the limit in strong dissolution, differs from the steady Cu⁺ ratio xs by (q² − p²)/(p·(q + p·eᶠ)). -/
theorem dissolution_limit_sub_surface_ratio (p q f xs : ℝ) (hp : 0 < p) (hq : 0 < q) (exs : xs = (p + q * exp f) / (q + p * exp f)) :
    q / p - xs = (q ^ 2 - p ^ 2) / (p * (q + p * exp f)) := by
  subst exs
  field_simp
  ring

/-- The steady Cu⁺ ratios at opposite overpotentials, for equal symmetry factors and no loss, are reciprocal to each other. -/
theorem surface_ratios_at_opposite_overpotentials_reciprocal (p q f xs : ℝ) (hp : 0 < p) (hq : 0 < q) (exs : xs = (p + q * exp f) / (q + p * exp f)) :
    (p + q * exp (-f)) / (q + p * exp (-f)) * xs = 1 := by
  subst exs
  simp only [Real.exp_add, Real.exp_sub, Real.exp_neg]
  field_simp
  ring

/-- With the Cu⁺ ratio xg, the net anodic current densities of the two steps are equal, for symmetry factors s1 and s2 that may differ. -/
theorem step_currents_equal_for_unequal_symmetry_factors (p q f s1 s2 xg : ℝ) (hp : 0 < p) (hq : 0 < q) (hs1 : 0 < s1) (hs2 : 0 < s2)
    (exg : xg = (q * exp ((1 - s2) * f) + p * exp ((-s1) * f)) / (p * exp ((1 - s1) * f) + q * exp ((-s2) * f))) :
    p * (xg * exp ((1 - s1) * f) - exp ((-s1) * f)) = q * (exp ((1 - s2) * f) - xg * exp ((-s2) * f)) := by
  subst exg
  field_simp
  ring

/-- With the Cu⁺ ratio xl, the net anodic current density of step 2 minus that of step 1 equals lam·(xl − 1), the outward flux of Cu⁺ times the Faraday constant. -/
theorem step_current_difference_balances_cuprous_loss (p q lam f s xl : ℝ) (hp : 0 < p) (hq : 0 < q) (hlam : 0 < lam) (hs : 0 < s)
    (exl : xl = (q * exp ((1 - s) * f) + p * exp ((-s) * f) + lam) / (p * exp ((1 - s) * f) + q * exp ((-s) * f) + lam)) :
    q * (exp ((1 - s) * f) - xl * exp ((-s) * f)) - p * (xl * exp ((1 - s) * f) - exp ((-s) * f)) = lam * (xl - 1) := by
  subst exl
  field_simp
  ring

end SurfaceCuConcentrationInTwoStep
